import Mathlib

/-!
# TM0–TE1 coupling in a silicon rib taper: parity and mixing angle

A lossless taper has a silicon core (relative permittivity ε₁) in oxide (ε₂ < ε₁), with lateral coordinate x and vertical coordinate y. A thin slab couples the TM0 and TE1 modes through the integrand A(ExEx′ + EzEz′) + B·DyDy′, where A = ε₁ − ε₂, B = 1/ε₂ − 1/ε₁, and Dy is divided by ε₀. K1 is this integrand for sample polynomials having the modes' mirror parities: (Ex, Ez, Dy) = (xy, y, 1 + x² + y²) for TM0 and (Ex′, Ez′, Dy′) = (x(1 + y²), 1 + x², y) for TE1.

In the two-mode model, u is half the propagation-constant difference (TE1 minus TM0) divided by the constant coupling. It sweeps linearly from −r to r as u = 2rτ, where τ is axial position divided by taper length. The upper local mode has (TE1, TM0) amplitudes (cos θ, sin θ), with θ = (π/2 − arctan u)/2.
-/

open Real

namespace TmTeCouplingInASilicon

/-- For the sample polynomial fields with the parities of TM0 and TE1, the coupling integrand K1 changes sign under y → −y. -/
theorem sample_coupling_integrand_odd_in_y (x y A B K1 : ℝ) (hA : 0 < A) (hB : 0 < B)
    (eK1 : K1 = A * (x * y * x * (1 + y ^ 2) + y * (1 + x ^ 2)) + B * (1 + x ^ 2 + y ^ 2) * y) :
    A * (x * (-y) * x * (1 + (-y) ^ 2) + (-y) * (1 + x ^ 2)) + B * (1 + x ^ 2 + (-y) ^ 2) * (-y) = -K1 := by
  subst eK1
  ring

/-- For u > 0 and r > 0, the rate of change of the mixing angle along the taper, dθ/dτ = 2r·dθ/du, equals −r/(1 + u²). -/
theorem mixing_angle_rate_along_taper (u r : ℝ) (hu : 0 < u) (hr : 0 < r) :
    2 * r * deriv (fun u ↦ (π / 2 - arctan u) / 2) u = (-r) / (1 + u ^ 2) := by
  have hder : HasDerivAt (fun u ↦ (π / 2 - arctan u) / 2) _ u :=
    ((hasDerivAt_id' _).arctan.const_sub (π / 2)).div_const 2
  rw [hder.deriv]
  ring

end TmTeCouplingInASilicon
